# Noncollinear determinants do not lower the Hartree–Fock energy of the symmetric two-electron Hubbard dimer at $t,U>0$

Minimising the energy over determinants built from one real spin-up and one real spin-down orbital gives, a priori, only an upper bound on the Hartree–Fock minimum. A determinant with mixed spins or complex coefficients might lie lower, and the symmetry breaking found in this collinear family might then sit at the wrong interaction strength. For two electrons on two equivalent sites with one orbital each, with spin-conserving hopping $t>0$ and a purely on-site repulsion $U>0$, the result below excludes this: the collinear family already reaches the global minimum.

## The model and the least energy

The one-electron basis is $|i\sigma\rangle$ with site $i\in\{0,1\}$ and spin $\sigma\in\{\uparrow,\downarrow\}$. The hopping amplitude $t>0$ measures spin-conserving tunnelling between the sites, and $U>0$ is the Coulomb cost of two electrons on one site. With $h$ the hopping matrix (entry $-t$ between $|0\sigma\rangle$ and $|1\sigma\rangle$), the Hamiltonian is $H=h\otimes 1+1\otimes h+UP$, where $P$ projects on same-site, opposite-spin pairs. For orthonormal complex spin-orbitals $\varphi,\psi$ and basis labels $\alpha,\beta$, the determinant is $\Psi(\alpha,\beta)=[\varphi(\alpha)\psi(\beta)-\varphi(\beta)\psi(\alpha)]/\sqrt2$. The least value of $E=\langle\Psi,H\Psi\rangle$ over such determinants is $-2t+U/2$ for $U\le 2t$ and $-2t^2/U$ for $U>2t$.

## Six amplitudes and one quadratic constraint

An antisymmetric $\Psi$ is fixed by the ionic amplitudes $a=\Psi(0\uparrow,0\downarrow)$, $b=\Psi(1\uparrow,1\downarrow)$, the covalent ones $c=\Psi(0\uparrow,1\downarrow)$, $d=\Psi(0\downarrow,1\uparrow)$, and the polarised ones $e=\Psi(0\uparrow,1\uparrow)$, $f=\Psi(0\downarrow,1\downarrow)$. Each occurs for two orderings, so normalisation reads $|a|^2+\dots+|f|^2=\tfrac12$. In the same six slots, $H\Psi$ has components $Ua-t(c-d)$, $Ub-t(c-d)$, $-t(a+b)$, $+t(a+b)$, $0$, $0$. Multiplying by the conjugate amplitudes, adding and doubling gives
$$E=-4t\,\mathrm{Re}\big[\overline{(a+b)}\,(c-d)\big]+2U\big(|a|^2+|b|^2\big).$$

A determinant has squared norm $\langle\varphi,\varphi\rangle\langle\psi,\psi\rangle-|\langle\varphi,\psi\rangle|^2=1$. Its amplitudes are $2\times2$ minors, and expanding the products gives the Plücker relation $ab+cd-ef=0$. Hence $|a||b|\le|e||f|+|c||d|$, and
$$|a+b|^2\le|a|^2+|b|^2+2|e||f|+2|c||d|\le|a|^2+\dots+|f|^2=\tfrac12 .$$
Exchanging the roles of the ionic and covalent pairs gives $|c-d|^2\le\tfrac12$.

Put $x=|a+b|$ and $y=|c-d|$. The real part is at most $xy$, and $x^2\le 2(|a|^2+|b|^2)$, so $E\ge F$ with $F=-4txy+Ux^2$. Completing squares,
$$F+2t-\tfrac U2=2t(x-y)^2+t(1-2y^2)+\tfrac12(2t-U)(1-2x^2),$$
$$UF+2t^2=(Ux-2ty)^2+2t^2(1-2y^2).$$
The first right-hand side is nonnegative when $U\le2t$, the second always.

## A collinear family reaches both values

Take $\varphi=p|0\uparrow\rangle+q|1\uparrow\rangle$ and $\psi=q|0\downarrow\rangle+p|1\downarrow\rangle$ with real $p^2+q^2=1$. Then $a=b=pq/\sqrt2$, $c=p^2/\sqrt2$, $d=-q^2/\sqrt2$, $e=f=0$, so $E=-4tpq+2U(pq)^2$. With $p=\cos\theta$, $q=\sin\theta$,
$$E(\theta)=-2t\sin2\theta+\tfrac U2\sin^22\theta .$$
At $\theta=\pi/4$ both electrons occupy the bonding orbital and $E=-2t+U/2$. For $U>2t$ the choice $\sin2\theta=2t/U$ gives $-2t^2/U$, with the up and down densities shifted to opposite sites.

At $U=2t$ the two values meet at $-t$ and the two angles at $\pi/4$. As $U/t\to\infty$ the angle tends to zero and the determinant tends to one electron per site with opposite spins. The covalent singlet $c=-d=\tfrac12$, with the other amplitudes zero, has $y=1$ and violates the Plücker relation, so it is no determinant. These limits and the singlet are side observations and are not among the theorems below.

## Orbitals, Hamiltonian and determinants in Lean

```lean
import Mathlib

open ComplexConjugate

namespace HubbardDimerGHF

noncomputable section
```

The notation `conj` is complex conjugation. A label `x : SpinOrb` has site `x.1` and spin `x.2`, so `(0, 1)` is $|0\downarrow\rangle$ and `(1, 0)` is $|1\uparrow\rangle$.

```lean
/-- Spin-orbital basis label `(site, spin)`, with spin `0` up and spin `1` down. -/
abbrev SpinOrb := Fin 2 × Fin 2

/-- Overlap of two one-electron states. -/
def braket (φ ψ : SpinOrb → ℂ) : ℂ := ∑ x, conj (φ x) * ψ x

/-- Two complex spin-orbitals, with arbitrary spin mixing, are orthonormal. -/
def IsONPair (φ ψ : SpinOrb → ℂ) : Prop :=
  braket φ φ = 1 ∧ braket ψ ψ = 1 ∧ braket φ ψ = 0
```

An orbital is an arbitrary vector in $\mathbb C^2\otimes\mathbb C^2$. `IsONPair` asks for orthonormality only, with no condition on spin or reality.

```lean
/-- Spin-conserving hopping matrix with amplitude `-t` between the two sites. -/
def hop (t : ℝ) (x y : SpinOrb) : ℂ := if x.1 ≠ y.1 ∧ x.2 = y.2 then -(t : ℂ) else 0

/-- Two-electron Hubbard Hamiltonian: each electron hops, and opposite spins on the same
site repel with strength `U`. -/
def ham (t U : ℝ) (Ψ : SpinOrb → SpinOrb → ℂ) (x y : SpinOrb) : ℂ :=
  ∑ z, hop t x z * Ψ z y + ∑ z, hop t y z * Ψ x z
    + (if x.1 = y.1 ∧ x.2 ≠ y.2 then (U : ℂ) else 0) * Ψ x y

/-- Real part of `⟨Ψ, H Ψ⟩`. -/
def energy (t U : ℝ) (Ψ : SpinOrb → SpinOrb → ℂ) : ℝ :=
  (∑ x, ∑ y, conj (Ψ x y) * ham t U Ψ x y).re
```

The Hamiltonian is in first-quantised form, acting on functions of an ordered pair of labels. The three terms of `ham` are $h\otimes1$, $1\otimes h$ and $UP$. `energy` takes the real part of $\langle\Psi,H\Psi\rangle$ without dividing by the norm, so it is the physical energy for normalised states.

```lean
/-- Slater determinant of two spin-orbitals. -/
def slater (φ ψ : SpinOrb → ℂ) (x y : SpinOrb) : ℂ :=
  (((Real.sqrt 2)⁻¹ : ℝ) : ℂ) * (φ x * ψ y - φ y * ψ x)

/-- Energies of all Slater determinants of orthonormal pairs. -/
def detEnergies (t U : ℝ) : Set ℝ :=
  {E | ∃ φ ψ, IsONPair φ ψ ∧ energy t U (slater φ ψ) = E}
```

The set `detEnergies t U` is the full range of the Hartree–Fock energy functional for two electrons in this basis. The collinear family is defined next.

```lean
/-- Real spin-up orbital with amplitude `p` on site 0 and `q` on site 1. -/
def upOrb (p q : ℝ) (x : SpinOrb) : ℂ :=
  if x.2 = 0 then (if x.1 = 0 then (p : ℂ) else (q : ℂ)) else 0

/-- Real spin-down orbital with amplitude `q` on site 0 and `p` on site 1. -/
def downOrb (p q : ℝ) (x : SpinOrb) : ℂ :=
  if x.2 = 0 then 0 else (if x.1 = 0 then (q : ℂ) else (p : ℂ))

/-- Energy of the collinear determinant with amplitudes `cos θ` and `sin θ`. -/
def collinearEnergy (t U θ : ℝ) : ℝ :=
  energy t U (slater (upOrb (Real.cos θ) (Real.sin θ)) (downOrb (Real.cos θ) (Real.sin θ)))
```

## Energy, norm and Plücker relation

```lean
set_option maxHeartbeats 400000 in
/-- The energy of an antisymmetric state in terms of its two doubly occupied amplitudes and
its two opposite-spin, one-electron-per-site amplitudes. -/
theorem energy_antisymm (t U : ℝ) (Ψ : SpinOrb → SpinOrb → ℂ) (hA : ∀ x y, Ψ y x = -Ψ x y) :
    energy t U Ψ =
      -4 * t * (conj (Ψ (0, 0) (0, 1) + Ψ (1, 0) (1, 1))
        * (Ψ (0, 0) (1, 1) - Ψ (0, 1) (1, 0))).re
      + 2 * U * (‖Ψ (0, 0) (0, 1)‖ ^ 2 + ‖Ψ (1, 0) (1, 1)‖ ^ 2) := by
  have hd : ∀ x, Ψ x x = 0 := fun x => by linear_combination hA x x / 2
  simp only [Complex.sq_norm, Complex.normSq_apply]
  simp [energy, ham, hop, Fintype.sum_prod_type, Fin.sum_univ_two, hd,
    hA (0, 0) (0, 1), hA (1, 0) (1, 1), hA (0, 0) (1, 1), hA (0, 1) (1, 0),
    hA (0, 0) (1, 0), hA (0, 1) (1, 1)]
  ring
```

The hypothesis `hA` is antisymmetry, and `hd` derives $\Psi(\alpha,\alpha)=0$ from it. The `simp` call expands the sixteen-term sum and replaces each reversed amplitude by the negative of one of $a,\dots,f$. The norm is reduced the same way.

```lean
/-- For a normalised antisymmetric state the squared moduli of the six independent amplitudes add up
to one half. -/
theorem norm_antisymm (Ψ : SpinOrb → SpinOrb → ℂ) (hA : ∀ x y, Ψ y x = -Ψ x y)
    (hN : ∑ x, ∑ y, conj (Ψ x y) * Ψ x y = 1) :
    2 * (‖Ψ (0, 0) (0, 1)‖ ^ 2 + ‖Ψ (1, 0) (1, 1)‖ ^ 2 + ‖Ψ (0, 0) (1, 1)‖ ^ 2
      + ‖Ψ (0, 1) (1, 0)‖ ^ 2 + ‖Ψ (0, 0) (1, 0)‖ ^ 2 + ‖Ψ (0, 1) (1, 1)‖ ^ 2) = 1 := by
  have hd : ∀ x, Ψ x x = 0 := fun x => by linear_combination hA x x / 2
  have h := congrArg Complex.re hN
  simp [Fintype.sum_prod_type, Fin.sum_univ_two, hd,
    hA (0, 0) (0, 1), hA (1, 0) (1, 1), hA (0, 0) (1, 1), hA (0, 1) (1, 0),
    hA (0, 0) (1, 0), hA (0, 1) (1, 1)] at h
  simp only [Complex.sq_norm, Complex.normSq_apply]
  linarith

/-- The Slater determinant of an orthonormal pair is normalised. -/
theorem slater_norm {φ ψ : SpinOrb → ℂ} (h : IsONPair φ ψ) :
    ∑ x, ∑ y, conj (slater φ ψ x y) * slater φ ψ x y = 1 := by
  obtain ⟨h1, h2, h3⟩ := h
  have hk : (((Real.sqrt 2)⁻¹ : ℝ) : ℂ) * (((Real.sqrt 2)⁻¹ : ℝ) : ℂ) = 1 / 2 := by
    rw [← Complex.ofReal_mul, ← mul_inv, Real.mul_self_sqrt (by norm_num)]
    norm_num
  -- the squared norm is the Gram determinant of the two orbitals
  have key : ∑ x, ∑ y, conj (slater φ ψ x y) * slater φ ψ x y
      = 2 * ((((Real.sqrt 2)⁻¹ : ℝ) : ℂ) * (((Real.sqrt 2)⁻¹ : ℝ) : ℂ))
        * (braket φ φ * braket ψ ψ - braket φ ψ * braket ψ φ) := by
    simp only [slater, braket, Fintype.sum_prod_type, Fin.sum_univ_two, map_mul, map_sub,
      Complex.conj_ofReal]
    ring
  rw [key, hk, h1, h2, h3]
  norm_num
```

The step `key` identifies the squared norm with the Gram determinant, and `hk` supplies $(1/\sqrt2)^2=\tfrac12$. Once `braket φ ψ` is rewritten to zero, the product containing `braket ψ φ` vanishes.

```lean
/-- Plücker relation among the six amplitudes of a Slater determinant. -/
theorem slater_plucker (φ ψ : SpinOrb → ℂ) :
    slater φ ψ (0, 0) (0, 1) * slater φ ψ (1, 0) (1, 1)
      + slater φ ψ (0, 0) (1, 1) * slater φ ψ (0, 1) (1, 0)
      - slater φ ψ (0, 0) (1, 0) * slater φ ψ (0, 1) (1, 1) = 0 := by
  simp only [slater]
  ring
```

The Plücker relation is a polynomial identity in the eight orbital coefficients and needs no orthonormality.

```lean
/-- Six amplitudes with squared moduli summing to one half and obeying the Plücker relation have `|a
+ b|²` and `|c - d|²` at most one half. -/
theorem plucker_bound (a b c d e f : ℂ) (hP : a * b + c * d - e * f = 0)
    (hN : 2 * (‖a‖ ^ 2 + ‖b‖ ^ 2 + ‖c‖ ^ 2 + ‖d‖ ^ 2 + ‖e‖ ^ 2 + ‖f‖ ^ 2) = 1) :
    2 * ‖a + b‖ ^ 2 ≤ 1 ∧ 2 * ‖c - d‖ ^ 2 ≤ 1 := by
  have h1 : ‖a‖ * ‖b‖ ≤ ‖e‖ * ‖f‖ + ‖c‖ * ‖d‖ := by
    have h : a * b = e * f - c * d := by linear_combination hP
    rw [← norm_mul, ← norm_mul, ← norm_mul, h]
    exact norm_sub_le _ _
  have h2 : ‖c‖ * ‖d‖ ≤ ‖e‖ * ‖f‖ + ‖a‖ * ‖b‖ := by
    have h : c * d = e * f - a * b := by linear_combination hP
    rw [← norm_mul, ← norm_mul, ← norm_mul, h]
    exact norm_sub_le _ _
  have h3 := pow_le_pow_left₀ (norm_nonneg _) (norm_add_le a b) 2
  have h4 := pow_le_pow_left₀ (norm_nonneg _) (norm_sub_le c d) 2
  constructor
  · nlinarith [sq_nonneg (‖e‖ - ‖f‖), sq_nonneg (‖c‖ - ‖d‖)]
  · nlinarith [sq_nonneg (‖e‖ - ‖f‖), sq_nonneg (‖a‖ - ‖b‖)]
```

Here `h1` and `h2` are the triangle inequalities applied to $ab=ef-cd$ and $cd=ef-ab$, while `h3` and `h4` are $|a+b|^2\le(|a|+|b|)^2$ and its covalent analogue. The squares such as `sq_nonneg (‖e‖ - ‖f‖)` supply $2|e||f|\le|e|^2+|f|^2$.

## The lower bounds and the role of `nlinarith`

```lean
/-- For `t, U > 0` every determinant of orthonormal complex spin-orbitals has energy at least
`-2t + U/2` when `U ≤ 2t`, and at least `-2t²/U` in all cases. -/
theorem slater_energy_lower {t U : ℝ} (ht : 0 < t) (hU : 0 < U) {φ ψ : SpinOrb → ℂ}
    (h : IsONPair φ ψ) :
    (U ≤ 2 * t → -2 * t + U / 2 ≤ energy t U (slater φ ψ)) ∧
      -2 * t ^ 2 / U ≤ energy t U (slater φ ψ) := by
  have hA : ∀ x y, slater φ ψ y x = -slater φ ψ x y := fun x y => by
    simp only [slater]
    ring
  -- reduce to two real variables x = |a + b|, y = |c - d|
  obtain ⟨x, y, hx, hy, hE⟩ : ∃ x y : ℝ, 2 * x ^ 2 ≤ 1 ∧ 2 * y ^ 2 ≤ 1 ∧
      -4 * t * (x * y) + U * x ^ 2 ≤ energy t U (slater φ ψ) := by
    obtain ⟨h1, h2⟩ := plucker_bound _ _ _ _ _ _ (slater_plucker φ ψ)
      (norm_antisymm _ hA (slater_norm h))
    refine ⟨_, _, h1, h2, ?_⟩
    rw [energy_antisymm t U _ hA]
    have hR : ∀ P S : ℂ, (conj P * S).re ≤ ‖P‖ * ‖S‖ := fun P S => by
      have := Complex.re_le_norm (conj P * S)
      rwa [norm_mul, Complex.norm_conj] at this
    have hN : ∀ a b : ℂ, ‖a + b‖ ^ 2 ≤ 2 * (‖a‖ ^ 2 + ‖b‖ ^ 2) := fun a b => by
      nlinarith [pow_le_pow_left₀ (norm_nonneg _) (norm_add_le a b) 2, sq_nonneg (‖a‖ - ‖b‖)]
    have e1 := mul_le_mul_of_nonneg_left
      (hR (slater φ ψ (0, 0) (0, 1) + slater φ ψ (1, 0) (1, 1))
        (slater φ ψ (0, 0) (1, 1) - slater φ ψ (0, 1) (1, 0))) ht.le
    have e2 := mul_le_mul_of_nonneg_left
      (hN (slater φ ψ (0, 0) (0, 1)) (slater φ ψ (1, 0) (1, 1))) hU.le
    linarith
  constructor
  · intro hle
    nlinarith [mul_nonneg ht.le (sq_nonneg (x - y)), mul_le_mul_of_nonneg_left hy ht.le,
      mul_nonneg (sub_nonneg.2 hle) (sub_nonneg.2 hx)]
  · rw [div_le_iff₀ hU]
    nlinarith [mul_le_mul_of_nonneg_right hE hU.le, sq_nonneg (U * x - 2 * t * y),
      mul_le_mul_of_nonneg_left hy (sq_nonneg t)]
```

For $t,U>0$ and any orthonormal pair, the energy is at least $-2t+U/2$ if $U\le2t$, and at least $-2t^2/U$ whatever the ratio $U/t$. The `obtain` block produces $x$ and $y$ with `hE` stating $F\le E$. Inside it, `hR` bounds the real part and `hN` bounds $|a+b|^2$.

The proof turns on `nlinarith`. This tactic adds the supplied hints, and products of pairs of known inequalities, to the hypotheses and the negated goal. It normalises everything as polynomials, treats each monomial as an independent variable, and looks for a nonnegative linear combination that is contradictory. The hints in the first branch are $t(x-y)^2\ge0$, $2ty^2\le t$ and $(2t-U)(1-2x^2)\ge0$. These are the three terms of the first completed square, and weights $2$, $1$, $\tfrac12$ together with `hE` suffice. In the second branch `div_le_iff₀` turns the goal into $-2t^2\le EU$, and the hints $UF\le UE$, $(Ux-2ty)^2\ge0$, $2t^2y^2\le t^2$ suffice with weights $1$, $1$, $2$. The hints carry the cubic and quartic terms, and what is left is linear arithmetic.

## Attainment and the minimum

```lean
/-- For `p² + q² = 1` the collinear orbitals are orthonormal and their determinant has energy
`-4t pq + 2U (pq)²`. -/
theorem collinear_pair (t U p q : ℝ) (h : p ^ 2 + q ^ 2 = 1) :
    IsONPair (upOrb p q) (downOrb p q) ∧
      energy t U (slater (upOrb p q) (downOrb p q)) = -4 * t * (p * q) + 2 * U * (p * q) ^ 2 := by
  have hc : (p : ℂ) ^ 2 + (q : ℂ) ^ 2 = 1 := by exact_mod_cast h
  refine ⟨⟨?_, ?_, ?_⟩, ?_⟩
  · simp [braket, upOrb, Fintype.sum_prod_type, Fin.sum_univ_two, Complex.conj_ofReal]
    linear_combination hc
  · simp [braket, downOrb, Fintype.sum_prod_type, Fin.sum_univ_two, Complex.conj_ofReal]
    linear_combination hc
  · simp [braket, upOrb, downOrb, Fintype.sum_prod_type, Fin.sum_univ_two]
  · have hk : (Real.sqrt 2)⁻¹ * (Real.sqrt 2)⁻¹ = 1 / 2 := by
      rw [← mul_inv, Real.mul_self_sqrt (by norm_num)]
      norm_num
    have ha : slater (upOrb p q) (downOrb p q) (0, 0) (0, 1)
        = (((Real.sqrt 2)⁻¹ * (p * q) : ℝ) : ℂ) := by simp [slater, upOrb, downOrb]
    have hb : slater (upOrb p q) (downOrb p q) (1, 0) (1, 1)
        = (((Real.sqrt 2)⁻¹ * (q * p) : ℝ) : ℂ) := by simp [slater, upOrb, downOrb]
    have hc' : slater (upOrb p q) (downOrb p q) (0, 0) (1, 1)
        = (((Real.sqrt 2)⁻¹ * (p * p) : ℝ) : ℂ) := by simp [slater, upOrb, downOrb]
    have hd : slater (upOrb p q) (downOrb p q) (0, 1) (1, 0)
        = ((-((Real.sqrt 2)⁻¹ * (q * q)) : ℝ) : ℂ) := by simp [slater, upOrb, downOrb]
    rw [energy_antisymm t U _ (fun x y => by simp only [slater]; ring), ha, hb, hc', hd]
    simp only [← Complex.ofReal_add, ← Complex.ofReal_sub, Complex.conj_ofReal,
      ← Complex.ofReal_mul, Complex.ofReal_re, Complex.norm_real, Real.norm_eq_abs, sq_abs]
    linear_combination (-8 * t * (p * q) * (p ^ 2 + q ^ 2) + 4 * U * (p * q) ^ 2) * hk
      + (-4 * t * (p * q)) * h
```

The facts `ha`, `hb`, `hc'`, `hd` are the four amplitudes computed above. The closing `linear_combination` uses $(1/\sqrt2)^2=\tfrac12$ and $p^2+q^2=1$.

```lean
/-- The collinear energy at angle `θ` is a determinant energy, equal to
`-2t sin 2θ + (U/2) sin² 2θ`. -/
theorem collinearEnergy_eq (t U θ : ℝ) :
    collinearEnergy t U θ ∈ detEnergies t U ∧
      collinearEnergy t U θ = -2 * t * Real.sin (2 * θ) + U / 2 * Real.sin (2 * θ) ^ 2 := by
  obtain ⟨h1, h2⟩ := collinear_pair t U _ _ (Real.cos_sq_add_sin_sq θ)
  refine ⟨⟨_, _, h1, rfl⟩, ?_⟩
  rw [collinearEnergy, h2, Real.sin_two_mul]
  ring
```

The double-angle formula `Real.sin_two_mul` converts $pq$ into $\tfrac12\sin2\theta$. This statement holds for all real $t$, $U$, $\theta$.

```lean
/-- For `t, U > 0` the least energy over all determinants is `-2t + U/2` when `U ≤ 2t` and
`-2t²/U` when `U > 2t`, and a real collinear determinant at the stated angle has it. -/
theorem noncollinear_gains_nothing {t U : ℝ} (ht : 0 < t) (hU : 0 < U) :
    (U ≤ 2 * t → IsLeast (detEnergies t U) (-2 * t + U / 2) ∧
      collinearEnergy t U (Real.pi / 4) = -2 * t + U / 2) ∧
    (2 * t < U → IsLeast (detEnergies t U) (-2 * t ^ 2 / U) ∧
      collinearEnergy t U (Real.arcsin (2 * t / U) / 2) = -2 * t ^ 2 / U) := by
  constructor
  · intro hle
    obtain ⟨h1, h2⟩ := collinearEnergy_eq t U (Real.pi / 4)
    have h3 : collinearEnergy t U (Real.pi / 4) = -2 * t + U / 2 := by
      rw [h2, show 2 * (Real.pi / 4) = Real.pi / 2 by ring, Real.sin_pi_div_two]
      ring
    refine ⟨⟨h3 ▸ h1, ?_⟩, h3⟩
    rintro E ⟨φ, ψ, h, rfl⟩
    exact (slater_energy_lower ht hU h).1 hle
  · intro hlt
    obtain ⟨h1, h2⟩ := collinearEnergy_eq t U (Real.arcsin (2 * t / U) / 2)
    have hpos : 0 < 2 * t / U := by positivity
    have hle : 2 * t / U ≤ 1 := by rw [div_le_iff₀ hU]; linarith
    have h3 : collinearEnergy t U (Real.arcsin (2 * t / U) / 2) = -2 * t ^ 2 / U := by
      rw [h2, show 2 * (Real.arcsin (2 * t / U) / 2) = Real.arcsin (2 * t / U) by ring,
        Real.sin_arcsin (by linarith) hle]
      field_simp
      ring
    refine ⟨⟨h3 ▸ h1, ?_⟩, h3⟩
    rintro E ⟨φ, ψ, h, rfl⟩
    exact (slater_energy_lower ht hU h).2

end

end HubbardDimerGHF
```

`IsLeast S v` means that `v` belongs to `S` and lies below or at every element of `S`. The theorem therefore says, for $t,U>0$, that $-2t+U/2$ is the minimum determinant energy when $U\le2t$ and equals $E(\pi/4)$, and that $-2t^2/U$ is the minimum when $U>2t$ and equals $E(\tfrac12\arcsin(2t/U))$. In each branch `h3` evaluates the collinear energy, `h1` gives membership, and `slater_energy_lower` gives the bound. The condition $U>2t$ places $2t/U$ in the range where `Real.sin_arcsin` applies.

The theorem concerns the minimum value. It does not classify the minimisers or assert uniqueness, and it compares nothing with the exact ground state. It is confined to two sites of equal energy, two electrons, a purely on-site interaction, and single determinants of fixed particle number, with no magnetic field or spin–orbit term. Within this two-site, two-electron model, a generalised Hartree–Fock calculation (arbitrary complex spin-orbitals) cannot go below the unrestricted minimum (one spin-up and one spin-down orbital, each with its own spatial part), and when $U\le2t$ it cannot go below the energy $-2t+U/2$ of the restricted determinant with both electrons in the bonding orbital.

```lean
#print axioms HubbardDimerGHF.slater_energy_lower
#print axioms HubbardDimerGHF.noncollinear_gains_nothing
```

```
'HubbardDimerGHF.slater_energy_lower' depends on axioms: [propext, Classical.choice, Quot.sound]
'HubbardDimerGHF.noncollinear_gains_nothing' depends on axioms: [propext, Classical.choice, Quot.sound]
```
